import Mathlib

/-!
# Weyl node positions and Berry curvature in the Burkov–Balents multilayer

Topological insulator layers alternate with spacers along z, with period d. Each surface carries one Dirac cone of velocity v. Electrons tunnel between the two surfaces of a layer with amplitude a > 0 and across a spacer with amplitude b > 0; mx is the exchange energy. For |a − b| < |mx| < a + b, Weyl nodes lie on the kz axis at π/d ± k₀, where cs = cos(k₀d) = 1 − (mx² − (a − b)²)/(2ab). This expression is taken as given.

At fixed kz the Hamiltonian splits into two Dirac blocks with energies ±ε, where ε = √(w²k² + Mr²). Here w = ħv, k is the magnitude of the in-plane wave vector, and Mr is the block's mass term. The lower band's Berry connection is taken as given, with zero radial component and angular component A = (1 − Mr/ε)/2. Its Berry curvature is (1/k) dA/dk.
-/

open Real

namespace WeylNodePositionsAndBerryCurvature

/-- For the node cosine cs = cos(k₀d), the quantity (1 − cs)/2, which is sin²(k₀d/2), equals (mx² − (a − b)²)/(4ab). -/
theorem node_half_angle_sin_sq (mx a b cs : ℝ) (ha : 0 < a) (hb : 0 < b)
    (ecs : cs = 1 - (mx ^ 2 - (a - b) ^ 2) / (2 * a * b)) :
    (1 - cs) / 2 = (mx ^ 2 - (a - b) ^ 2) / (4 * a * b) := by
  subst ecs
  ring

/-- For the node cosine cs = cos(k₀d), the quantity (1 + cs)/2, which is cos²(k₀d/2), equals ((a + b)² − mx²)/(4ab). -/
theorem node_half_angle_cos_sq (mx a b cs : ℝ) (ha : 0 < a) (hb : 0 < b)
    (ecs : cs = 1 - (mx ^ 2 - (a - b) ^ 2) / (2 * a * b)) :
    (1 + cs) / 2 = ((a + b) ^ 2 - mx ^ 2) / (4 * a * b) := by
  subst ecs
  field_simp
  ring

/-- For k > 0 and w > 0, the derivative of the angular Berry connection (1 − Mr/ε)/2 with respect to k, divided by k, equals w²Mr/(2ε³), where ε = √(w²k² + Mr²). -/
theorem berry_curvature_from_angular_connection (Mr k w : ℝ) (hk : 0 < k) (hw : 0 < w) (hne : √(w ^ 2 * k ^ 2 + Mr ^ 2) ≠ 0)
    (hne1 : 2 * (√(w ^ 2 * k ^ 2 + Mr ^ 2)) ^ 3 ≠ 0) :
    deriv (fun k ↦ (1 - Mr / √(w ^ 2 * k ^ 2 + Mr ^ 2)) / 2) k / k = w ^ 2 * Mr / (2 * (√(w ^ 2 * k ^ 2 + Mr ^ 2)) ^ 3) := by
  have hder : HasDerivAt (fun k ↦ (1 - Mr / √(w ^ 2 * k ^ 2 + Mr ^ 2)) / 2) _ k :=
    (((hasDerivAt_const _ Mr).fun_div (((((hasDerivAt_id' _).fun_pow 2).const_mul (w ^ 2)).add_const (Mr ^ 2)).sqrt (by positivity)) hne).const_sub 1).div_const 2
  rw [hder.deriv]
  field_simp
  ring

/-- The node cosine cs can be rewritten as (a² + b² − mx²)/(2ab). -/
theorem node_cosine_as_single_fraction (mx a b cs : ℝ) (ha : 0 < a) (hb : 0 < b)
    (ecs : cs = 1 - (mx ^ 2 - (a - b) ^ 2) / (2 * a * b)) :
    cs = (a ^ 2 + b ^ 2 - mx ^ 2) / (2 * a * b) := by
  subst ecs
  field_simp
  ring

/-- At fixed a and mx, the derivative of the expression for the node cosine with respect to the interlayer tunnelling amplitude b is (b² − a² + mx²)/(2ab²). -/
theorem node_cosine_deriv_interlayer_tunnelling (mx a b : ℝ) (ha : 0 < a) (hb : 0 < b) :
    deriv (fun b ↦ 1 - (mx ^ 2 - (a - b) ^ 2) / (2 * a * b)) b = (b ^ 2 - a ^ 2 + mx ^ 2) / (2 * a * b ^ 2) := by
  have hder : HasDerivAt (fun b ↦ 1 - (mx ^ 2 - (a - b) ^ 2) / (2 * a * b)) _ b :=
    (((((hasDerivAt_id' _).const_sub a).fun_pow 2).const_sub (mx ^ 2)).fun_div ((hasDerivAt_id' _).const_mul (2 * a)) (by positivity)).const_sub 1
  rw [hder.deriv]
  field_simp
  ring

end WeylNodePositionsAndBerryCurvature
